import Mathlib

/-!
# Counting points, unknowns and equations of Lebedev grids

A Lebedev grid integrates over the unit sphere with N nodes and weights invariant under the cubic group O_h. Nodes form orbits of 6, 8, 12, 24 or 48 points; o6, o8, o12, o24, o48 count these orbits, which carry 1, 1, 1, 2, 3 unknowns each, U in total. M counts nodes once per mirror plane containing them. Exactness to degree L imposes E(L) equations, one per invariant spherical harmonic. In the generating function counting these harmonics, uᵏ marks degree l = 2k.

The cube layout cuts a cube's faces along their diagonals into 24 triangles and divides each triangle side into n equal parts, n odd. It has N = 12n² + 2, M = 48n, one 6-point, one 8-point, no 12-point and 2(n − 1) 24-point orbits. These counts are premises; the theorems are algebraic identities in positive real variables.
-/

open Real

namespace CountingPointsUnknownsAndEquationsOf

/-- Removing the 14 points of the 6- and 8-point orbits and the 48(n − 1) points of the 24-point orbits from the 12n² + 2 nodes of the cube layout, and dividing by 48, gives (n − 1)(n − 3)/4 as the number of 48-point orbits. -/
theorem cube_layout_general_orbit_count (n : ℝ) (hn : 0 < n) :
    (12 * n ^ 2 + 2 - 14 - 48 * (n - 1)) / 48 = (n - 1) * (n - 3) / 4 := by
  ring

/-- In the cube layout, the 2 unknowns of the 6- and 8-point orbits, the 4(n − 1) of the 24-point orbits and the 3(n − 1)(n − 3)/4 of the 48-point orbits add up to (n + 1)(3n + 1)/4. -/
theorem cube_layout_unknown_count (n : ℝ) (hn : 0 < n) :
    2 + 4 * (n - 1) + 3 * (n - 1) * (n - 3) / 4 = (n + 1) * (3 * n + 1) / 4 := by
  ring

/-- For positive u ≠ 1, the identity element's term (1 + 3u)/(1 − u)² in the character sum for the generating function, multiplied by the common denominator (1 − u²)(1 − u³), equals 1 + 5u + 8u² + 7u³ + 3u⁴. -/
theorem identity_term_numerator_over_common_denominator (u : ℝ) (hu : 0 < u) (hne : (1 - u) ^ 2 ≠ 0) :
    (1 + 3 * u) * (1 - u ^ 2) * (1 - u ^ 3) / (1 - u) ^ 2 = 1 + 5 * u + 8 * u ^ 2 + 7 * u ^ 3 + 3 * u ^ 4 := by
  grind

/-- For positive orbit numbers, the character expression 3N + M + 6·o6 − 12·o12 equals 48 times the number of unknowns counted orbit by orbit. In M, a node of a 6-, 8-, 12- or 24-point orbit is counted on 4, 3, 2 or 1 mirror planes respectively. -/
theorem character_count_of_unknowns_matches_orbit_count (o6 o8 o12 o24 o48 : ℝ) (ho6 : 0 < o6) (ho8 : 0 < o8) (ho12 : 0 < o12) (ho24 : 0 < o24)
    (ho48 : 0 < o48) :
    3 * (6 * o6 + 8 * o8 + 12 * o12 + 24 * o24 + 48 * o48) + (4 * 6 * o6 + 3 * 8 * o8 + 2 * 12 * o12 + 24 * o24) + 6 * o6 - 12 * o12 = 48 * (o6 + o8 + o12 + 2 * o24 + 3 * o48) := by
  ring

/-- With N = 12n² + 2, M = 48n and L + 1 = 6n, the expression 3N + M + 6 equals (L + 1)² + 8(L + 1) + 12. For odd n these are the character expressions for 48U in the cube layout and for 48E(L). -/
theorem cube_layout_balances_unknowns_and_equations (n : ℝ) (hn : 0 < n) :
    3 * (12 * n ^ 2 + 2) + 48 * n + 6 = (6 * n) ^ 2 + 8 * 6 * n + 12 := by
  ring

end CountingPointsUnknownsAndEquationsOf
